import Mathlib

/-!
# Subthreshold leakage of a storage cell: electron diffusion and off-current spread

A storage capacitor at voltage v above its bitline leaks through an n-channel access transistor in weak inversion. Channel electrons are nondegenerate and move by diffusion alone, with constant diffusion coefficient dn and no generation or loss. The position x runs along the channel from the bitline end (x = 0) to the storage end (x = lc, the channel length). n0 is the number of channel electrons per unit area at the bitline end, and w = kT/q is the thermal voltage. The steady electron density per unit area is the straight line n0 − n0 (1 − exp(−v/w)) x/lc.

p and r are the off-currents of two cells, the values their leakage currents approach when v/w is large. For cells with the same capacitance, temperature, initial voltage and lowest readable voltage, the retention time is inversely proportional to the off-current.
-/

open Real

namespace SubthresholdLeakageOfAStorageCell

/-- At the storage end of the channel, the straight-line density profile has the value n0 exp(−v/w). -/
theorem electron_density_at_storage_end (v w lc n0 : ℝ) (hv : 0 < v) (hw : 0 < w) (hlc : 0 < lc) (hn0 : 0 < n0) :
    n0 - n0 * (1 - exp ((-v) / w)) * lc / lc = n0 * exp ((-v) / w) := by
  field_simp
  ring

/-- For the straight-line density profile, the electron diffusion flux per unit width toward the storage node, −dn times the derivative of the density with respect to x, is (dn n0/lc) (1 − exp(−v/w)). -/
theorem diffusion_flux_of_linear_density_profile (v w x lc dn n0 : ℝ) (hv : 0 < v) (hw : 0 < w) (hx : 0 < x) (hlc : 0 < lc) (hdn : 0 < dn)
    (hn0 : 0 < n0) :
    (-dn) * deriv (fun x ↦ n0 - n0 * (1 - exp ((-v) / w)) * x / lc) x = dn * n0 / lc * (1 - exp ((-v) / w)) := by
  have hder : HasDerivAt (fun x ↦ n0 - n0 * (1 - exp ((-v) / w)) * x / lc) _ x :=
    (((hasDerivAt_id' _).const_mul (n0 * (1 - exp ((-v) / w)))).div_const lc).const_sub n0
  rw [hder.deriv]
  ring

/-- For two cells with off-currents p and r, the mean off-current times the mean reciprocal off-current, minus 1, equals (p − r)²/(4pr). -/
theorem mean_off_current_times_mean_reciprocal_sub_one (p r : ℝ) (hp : 0 < p) (hr : 0 < r) :
    (p + r) / 2 * (1 / p + 1 / r) / 2 - 1 = (p - r) ^ 2 / (4 * p * r) := by
  field_simp
  ring

end SubthresholdLeakageOfAStorageCell
